import Mathlib

/-!
# Cubic interpolation of the energy from two energies and two slopes

Along a line in nuclear coordinates with coordinate a, the energies E₀, E₁ and slopes dE/da are known at distinct points a₀, a₁. The next trial point is the local minimiser, if any, of the polynomial c of degree at most three reproducing these data.

Here en is E₀; u and v are the slopes at a₀ and a₁; hh = a₁−a₀ is the signed interval; w = (E₁−E₀)/hh is the chord slope; and t = (a−a₀)/hh is the reduced coordinate. With dd = u+v−3w, AA = u+v+2·dd and bb = u+dd, the interpolant is

c = en + hh·(u·t − bb·t² + AA·t³/3).

Its slope dc/da (not dc/dt) is

qq = u·(1−t)² − 2·dd·t·(1−t) + v·t².

The comments write D for dd²−u·v, a quarter of the discriminant of qq as a quadratic in t.
-/

open Real

namespace CubicInterpolationOfTheEnergyFrom

/-- At t = 0, the point a₀, the interpolating cubic takes the value en = E₀. -/
theorem cubic_matches_first_energy (u v w hh en : ℝ) :
    en + hh * (u * 0 - (u + (u + v - 3 * w)) * 0 ^ 2 + (u + v + 2 * (u + v - 3 * w)) * 0 ^ 3 / 3) = en := by
  ring

/-- At t = 1, the point a₁, the interpolating cubic takes the value en + hh·w, which is E₁. -/
theorem cubic_matches_second_energy (u v w hh en : ℝ) :
    en + hh * (u * 1 - (u + (u + v - 3 * w)) * 1 ^ 2 + (u + v + 2 * (u + v - 3 * w)) * 1 ^ 3 / 3) = en + hh * w := by
  ring

/-- The combination AA − 2·bb of the cubic's coefficients equals the difference v − u of the two given slopes. -/
theorem coefficients_give_slope_difference (u v w dd AA bb : ℝ) (edd : dd = u + v - 3 * w) (eAA : AA = u + v + 2 * dd)
    (ebb : bb = u + dd) :
    AA - 2 * bb = v - u := by
  subst ebb eAA edd
  ring

/-- Expanded in powers of t, the slope qq of the cubic is AA·t² − 2·bb·t + u. -/
theorem slope_in_powers_of_reduced_coordinate (t u v w dd AA bb qq : ℝ) (edd : dd = u + v - 3 * w) (eAA : AA = u + v + 2 * dd)
    (ebb : bb = u + dd) (eqq : qq = u * (1 - t) ^ 2 - 2 * dd * t * (1 - t) + v * t ^ 2) :
    qq = AA * t ^ 2 - 2 * bb * t + u := by
  subst eqq ebb eAA edd
  ring

/-- At t = 0 the expression for the cubic's slope equals the given slope u at a₀. -/
theorem slope_matches_first_slope (u v w : ℝ) :
    u * (1 - 0) ^ 2 - 2 * (u + v - 3 * w) * 0 * (1 - 0) + v * 0 ^ 2 = u := by
  ring

/-- At t = 1 the expression for the cubic's slope equals the given slope v at a₁. -/
theorem slope_matches_second_slope (u v w : ℝ) :
    u * (1 - 1) ^ 2 - 2 * (u + v - 3 * w) * 1 * (1 - 1) + v * 1 ^ 2 = v := by
  ring

/-- The slope of the cubic is the straight line u·(1−t) + v·t through the two given slopes, plus the correction −AA·t·(1−t). -/
theorem slope_eq_linear_interpolation_plus_correction (t u v w dd AA qq : ℝ) (edd : dd = u + v - 3 * w) (eAA : AA = u + v + 2 * dd)
    (eqq : qq = u * (1 - t) ^ 2 - 2 * dd * t * (1 - t) + v * t ^ 2) :
    qq = u * (1 - t) + v * t - AA * t * (1 - t) := by
  subst eqq eAA edd
  ring

/-- The coefficient AA is six times the difference between the mean of the two given slopes and the chord slope. -/
theorem coefficient_eq_six_times_mean_slope_minus_chord_slope (u v w dd AA : ℝ) (edd : dd = u + v - 3 * w) (eAA : AA = u + v + 2 * dd) :
    AA = 6 * ((u + v) / 2 - w) := by
  subst eAA edd
  ring

/-- The slope of the cubic, multiplied by AA, equals (AA·t − bb)² − D, with D = dd² − u·v. -/
theorem slope_completed_square (t u v w dd AA bb qq : ℝ) (edd : dd = u + v - 3 * w) (eAA : AA = u + v + 2 * dd)
    (ebb : bb = u + dd) (eqq : qq = u * (1 - t) ^ 2 - 2 * dd * t * (1 - t) + v * t ^ 2) :
    AA * qq = (AA * t - bb) ^ 2 - (dd ^ 2 - u * v) := by
  subst eqq ebb eAA edd
  ring

/-- The discriminant 4D minus the squared difference of the two given slopes factorises as AA·(2·dd − u − v). -/
theorem discriminant_minus_squared_slope_difference_factorises (u v w dd AA : ℝ) (edd : dd = u + v - 3 * w) (eAA : AA = u + v + 2 * dd) :
    4 * (dd ^ 2 - u * v) - (v - u) ^ 2 = AA * (2 * dd - u - v) := by
  subst eAA edd
  ring

/-- At fixed t, u and w, the derivative of the cubic's slope with respect to the given slope v at a₁ is t·(3t − 2). -/
theorem slope_sensitivity_to_second_slope (t u v w : ℝ) :
    deriv (fun v ↦ u * (1 - t) ^ 2 - 2 * (u + v - 3 * w) * t * (1 - t) + v * t ^ 2) v = t * (3 * t - 2) := by
  have hder : HasDerivAt (fun v ↦ u * (1 - t) ^ 2 - 2 * (u + v - 3 * w) * t * (1 - t) + v * t ^ 2) _ v :=
    (((((((hasDerivAt_id' _).const_add u).sub_const (3 * w)).const_mul 2).mul_const t).mul_const (1 - t)).const_sub (u * (1 - t) ^ 2)).fun_add ((hasDerivAt_id' _).mul_const (t ^ 2))
  rw [hder.deriv]
  ring

/-- At fixed t, u and v, the derivative of the cubic's slope with respect to the chord slope w is 6t·(1 − t). -/
theorem slope_sensitivity_to_chord_slope (t u v w : ℝ) :
    deriv (fun w ↦ u * (1 - t) ^ 2 - 2 * (u + v - 3 * w) * t * (1 - t) + v * t ^ 2) w = 6 * t * (1 - t) := by
  have hder : HasDerivAt (fun w ↦ u * (1 - t) ^ 2 - 2 * (u + v - 3 * w) * t * (1 - t) + v * t ^ 2) _ w :=
    (((((((hasDerivAt_id' _).const_mul 3).const_sub (u + v)).const_mul 2).mul_const t).mul_const (1 - t)).const_sub (u * (1 - t) ^ 2)).add_const (v * t ^ 2)
  rw [hder.deriv]
  ring

end CubicInterpolationOfTheEnergyFrom
